import Mathlib

/-!
# Energy resolution and threshold Hessian of the dc SQUID

A symmetric dc SQUID has loop inductance Lx and two junctions of critical current I₀, each shunted by a resistance Rx with weak, independent Johnson noise; kT is Boltzmann's constant times temperature. Dx=∂V/∂I and Vx=∂V/∂Φ are the mean voltage's derivatives with respect to bias current and flux. mA and mB are the ratios of mixed-down to direct noise for the in-phase and circulating noise currents, respectively. The low-frequency voltage noise density is taken as S_V = 8·kT·Dx²·(1+mA)/Rx + 2·kT·Lx²·Vx²·(1+mB)/Rx. The energy resolution is ε=S_V/(2·Lx·Vx²).

In the junction phases' mean φ and half difference θ, the reduced potential has Hessian H=[[p, −q], [−q, p+1/lam]], where p=cos(φ)·cos(θ), q=sin(φ)·sin(θ), lam=π·Lx·I₀/Φ₀, and Φ₀ is the flux quantum. At the SQUID's critical current, H has a null vector (1, rr), so rr is the circulating motion per unit in-phase motion.
-/

open Real

namespace EnergyResolutionAndThresholdHessianOf

/-- With all quantities positive, the voltage noise S_V divided by 2·Lx·Vx² equals γ·kT·Lx/Rx, where γ = 1 + mB + (1 + mA)·(2·Dx/(Lx·Vx))². -/
theorem energy_resolution_from_voltage_noise (Lx Rx Dx Vx kT mA mB : ℝ) (hLx : 0 < Lx) (hRx : 0 < Rx) (hDx : 0 < Dx) (hVx : 0 < Vx)
    (hkT : 0 < kT) (hmA : 0 < mA) (hmB : 0 < mB) :
    (8 * kT * Dx ^ 2 * (1 + mA) / Rx + 2 * kT * Lx ^ 2 * Vx ^ 2 * (1 + mB) / Rx) / (2 * Lx * Vx ^ 2) = kT * Lx / Rx * (1 + mB + (1 + mA) * (2 * Dx / (Lx * Vx)) ^ 2) := by
  field_simp
  ring

/-- For positive lam and rr with lam·(1 − rr²) ≠ 0, the values p = rr²/(lam·(1 − rr²)) and q = rr/(lam·(1 − rr²)) satisfy rr·(p + 1/lam) = q, the second row of the condition that (1, rr) is a null vector of H. -/
theorem threshold_entries_satisfy_second_null_vector_row (lam rr : ℝ) (hlam : 0 < lam) (hrr : 0 < rr) (hne : lam * (1 - rr ^ 2) ≠ 0) :
    rr * (rr ^ 2 / (lam * (1 - rr ^ 2)) + 1 / lam) = rr / (lam * (1 - rr ^ 2)) := by
  grind

/-- For positive lam and rr with lam·(1 − rr²) ≠ 0, and with p = rr²/(lam·(1 − rr²)), its value at the critical current, the trace 2p + 1/lam of H equals (1 + rr²)/(lam·(1 − rr²)). -/
theorem hessian_trace_at_threshold (lam rr : ℝ) (hlam : 0 < lam) (hrr : 0 < rr) (hne : lam * (1 - rr ^ 2) ≠ 0) :
    2 * rr ^ 2 / (lam * (1 - rr ^ 2)) + 1 / lam = (1 + rr ^ 2) / (lam * (1 - rr ^ 2)) := by
  grind

end EnergyResolutionAndThresholdHessianOf
